import Mathlib

/-!
# Dead-time laws for a counting detector

A detector counts photoelectrons from a continuous source. The electrons reaching it, called arrivals, form a Poisson process of constant rate n, and tau is the fixed dead time. In the non-paralysable model only a recorded count blocks the detector for a time tau, and the long-term recorded rate is taken as n/(1 + n·tau). In the paralysable model every arrival, recorded or not, blocks it for a time tau from its own instant, and the recorded rate is taken as n·exp(−n·tau). The symbol x is the recorded rate in the non-paralysable model when the arrival rate is expressed through it, as x/(1 − x·tau). The symbol s is the Laplace variable belonging to time. The function n + s − n·exp(−s·tau) is the denominator in the Laplace transform of the non-paralysable count rate.
-/

open Real

namespace DeadTimeLawsForACounting

/-- In the non-paralysable model, the derivative of the arrival rate x/(1 − xτ) with respect to the recorded rate x is 1/(1 − xτ)², provided xτ ≠ 1. -/
theorem deriv_arrival_rate_wrt_recorded_rate (tau x : ℝ) (htau : 0 < tau) (hx : 0 < x) (hne : 1 - x * tau ≠ 0)
    (hne1 : (1 - x * tau) ^ 2 ≠ 0) :
    deriv (fun x ↦ x / (1 - x * tau)) x = 1 / (1 - x * tau) ^ 2 := by
  have hder : HasDerivAt (fun x ↦ x / (1 - x * tau)) _ x :=
    (hasDerivAt_id' _).fun_div (((hasDerivAt_id' _).mul_const tau).const_sub 1) hne
  rw [hder.deriv]
  ring

/-- The denominator n + s − n exp(−sτ) of the transformed non-paralysable count rate has the derivative 1 + nτ with respect to s at s = 0. -/
theorem deriv_laplace_denominator_at_zero (n tau : ℝ) (hn : 0 < n) (htau : 0 < tau) :
    deriv (fun s ↦ n + s - n * exp ((-s) * tau)) 0 = 1 + n * tau := by
  have hder : HasDerivAt (fun s ↦ n + s - n * exp ((-s) * tau)) _ 0 :=
    ((hasDerivAt_id' _).const_add n).fun_sub (((hasDerivAt_id' _).fun_neg.mul_const tau).exp.const_mul n)
  rw [hder.deriv]
  norm_num

/-- For the non-paralysable recorded rate m = n/(1 + nτ) and b = mτ²/2, the long-time variance-to-mean expression 1 + 2m(b − τ) equals 1/(1 + nτ)². -/
theorem variance_factor_eq_inv_one_add_sq (n tau : ℝ) (hn : 0 < n) (htau : 0 < tau) :
    1 + 2 * (n / (1 + n * tau)) * (n / (1 + n * tau) * tau ^ 2 / 2 - tau) = 1 / (1 + n * tau) ^ 2 := by
  field_simp
  ring

/-- For the non-paralysable recorded rate m = n/(1 + nτ), the square of the live-time fraction 1 − mτ equals 1/(1 + nτ)². -/
theorem live_fraction_sq_eq_inv_one_add_sq (n tau : ℝ) (hn : 0 < n) (htau : 0 < tau) :
    (1 - n * tau / (1 + n * tau)) ^ 2 = 1 / (1 + n * tau) ^ 2 := by
  field_simp
  ring

/-- The derivative of the paralysable recorded rate n exp(−nτ) with respect to the arrival rate n is (1 − nτ) exp(−nτ). -/
theorem deriv_paralysable_recorded_rate (n tau : ℝ) (hn : 0 < n) (htau : 0 < tau) :
    deriv (fun n ↦ n * exp ((-n) * tau)) n = (1 - n * tau) * exp ((-n) * tau) := by
  have hder : HasDerivAt (fun n ↦ n * exp ((-n) * tau)) _ n :=
    (hasDerivAt_id' _).fun_mul ((hasDerivAt_id' _).fun_neg.mul_const tau).exp
  rw [hder.deriv]
  ring

end DeadTimeLawsForACounting
